import Mathlib

/-!
# Steady thickness and relaxation time of a silica film on silicon that loses SiO

A flat silica film on silicon, at fixed temperature and total pressure, grows by O₂ diffusion and reaction at its inner interface. It loses SiO vapour from its outer surface, which is in equilibrium with the adjoining gas, through a stagnant argon layer. Let x be the thickness and p the O₂ pressure at the outer surface. The model's net rate is dx/dt = b·p/(b/l + 2x) − cc/√p. Here b·p is the parabolic rate constant, l·p the linear rate constant (the growth rate at zero thickness), and cc the coefficient of the loss rate cc/√p; p, b, l and cc are positive. The rates balance at xₛ = (b/2)·((√p)³/cc − 1/l), which is positive for p above the threshold p* = (cc/l)^(2/3). With the reduced pressure s = p/p*, this reads xₛ = b/(2l)·((√s)³ − 1).
-/

open Real

namespace SteadyThicknessAndRelaxationTimeOf

/-- The derivative of the steady thickness b/(2l)·((√s)³ − 1) with respect to the reduced pressure s equals 3b/(4l) at the threshold s = 1. -/
theorem steady_thickness_slope_at_threshold (b l : ℝ) (hb : 0 < b) (hl : 0 < l) :
    deriv (fun s ↦ b / (2 * l) * ((√s) ^ 3 - 1)) 1 = 3 * b / (4 * l) := by
  have hder : HasDerivAt (fun s ↦ b / (2 * l) * ((√s) ^ 3 - 1)) _ 1 :=
    ((((hasDerivAt_id' _).sqrt (by positivity)).fun_pow 3).sub_const 1).const_mul (b / (2 * l))
  rw [hder.deriv]
  ring

/-- The relaxation time, defined as −1 divided by the derivative of the net rate with respect to x at x = xₛ and fixed p, equals b·p²/(2·cc²). This derivative and the denominator b/l + 2xₛ are assumed to be nonzero. -/
theorem relaxation_time_at_steady_thickness (p b l cc : ℝ) (hp : 0 < p) (hb : 0 < b) (hl : 0 < l) (hcc : 0 < cc)
    (hne : deriv (fun x ↦ b * p / (b / l + 2 * x) - cc / √p) (b / 2 * ((√p) ^ 3 / cc - 1 / l)) ≠ 0)
    (hne1 : b / l + 2 * (b / 2 * ((√p) ^ 3 / cc - 1 / l)) ≠ 0) :
    (-1) / deriv (fun x ↦ b * p / (b / l + 2 * x) - cc / √p) (b / 2 * ((√p) ^ 3 / cc - 1 / l)) = b * p ^ 2 / (2 * cc ^ 2) := by
  have hder : HasDerivAt (fun x ↦ b * p / (b / l + 2 * x) - cc / √p) _ (b / 2 * ((√p) ^ 3 / cc - 1 / l)) :=
    ((hasDerivAt_const _ (b * p)).fun_div (((hasDerivAt_id' _).const_mul 2).const_add (b / l)) (by positivity)).sub_const (cc / √p)
  rw [hder.deriv]
  grind

end SteadyThicknessAndRelaxationTimeOf
